import Mathlib

/-!
# Hydrogen sorption in a porous getter layer: density profile and porosity from sticking coefficients

Hydrogen diffuses into a porous getter layer of thickness L on an impermeable base and is sorbed there. The state is steady, sorption is linear in the gas density n (molecules per unit pore volume), and nothing is released. At depth x from the face, n divided by its value at the face is cosh((L − x)w)/cosh(Lw). D is the effective diffusivity, with flux −D dn/dx per unit layer cross-section, and w = √(k/D) is the reciprocal penetration length, where kn molecules are sorbed per unit layer volume and time.

p1, p2 and p3 are the reciprocal sticking coefficients (incident flux over captured flux) of three layers with thicknesses in the ratio 1:2:4, otherwise alike. Only pore mouths accept gas, and the open fraction of the face equals the porosity. In this model the reciprocal porosity is p2 − (p1 − p2)²/(2(p2 − p3)).
-/

open Real

namespace HydrogenSorptionInAPorousGetter

/-- The derivative of the relative gas density with respect to depth is zero at the base of the layer, x = L. -/
theorem density_gradient_zero_at_base (L w : ℝ) (hL : 0 < L) (hw : 0 < w) :
    deriv (fun x ↦ cosh ((L - x) * w) / cosh (L * w)) L = 0 := by
  have hder : HasDerivAt (fun x ↦ cosh ((L - x) * w) / cosh (L * w)) _ L :=
    (((hasDerivAt_id' _).const_sub L).mul_const w).cosh.div_const (cosh (L * w))
  rw [hder.deriv]
  norm_num

/-- For the given density profile, the diffusive flux entering at the face, divided by the gas density there, is D w tanh(L w). -/
theorem entering_flux_per_face_density (L D w : ℝ) (hL : 0 < L) (hD : 0 < D) (hw : 0 < w) :
    (-D) * deriv (fun x ↦ cosh ((L - x) * w) / cosh (L * w)) 0 = D * w * tanh (L * w) := by
  have hder : HasDerivAt (fun x ↦ cosh ((L - x) * w) / cosh (L * w)) _ 0 :=
    (((hasDerivAt_id' _).const_sub L).mul_const w).cosh.div_const (cosh (L * w))
  rw [hder.deriv]
  simp only [Real.sinh_eq, Real.cosh_eq, Real.tanh_eq_sinh_div_cosh]
  field_simp
  ring

/-- The derivative of the reciprocal-porosity expression with respect to p1, the reciprocal sticking coefficient of the thinnest layer, is −(p1 − p2)/(p2 − p3). -/
theorem deriv_reciprocal_porosity_thinnest_layer (p1 p2 p3 : ℝ) (hp1 : 0 < p1) (hp2 : 0 < p2) (hp3 : 0 < p3) (hne : 2 * (p2 - p3) ≠ 0)
    (hne1 : p2 - p3 ≠ 0) :
    deriv (fun p1 ↦ p2 - (p1 - p2) ^ 2 / (2 * (p2 - p3))) p1 = (-(p1 - p2)) / (p2 - p3) := by
  have hder : HasDerivAt (fun p1 ↦ p2 - (p1 - p2) ^ 2 / (2 * (p2 - p3))) _ p1 :=
    ((((hasDerivAt_id' _).sub_const p2).fun_pow 2).div_const (2 * (p2 - p3))).const_sub p2
  rw [hder.deriv]
  field_simp
  ring

/-- The derivative of the reciprocal-porosity expression with respect to p2, the reciprocal sticking coefficient of the middle layer, is 1 + ρ + ρ²/2, where ρ = (p1 − p2)/(p2 − p3). -/
theorem deriv_reciprocal_porosity_middle_layer (p1 p2 p3 : ℝ) (hp1 : 0 < p1) (hp2 : 0 < p2) (hp3 : 0 < p3) (hne : 2 * (p2 - p3) ≠ 0)
    (hne1 : p2 - p3 ≠ 0) :
    deriv (fun p2 ↦ p2 - (p1 - p2) ^ 2 / (2 * (p2 - p3))) p2 = 1 + (p1 - p2) / (p2 - p3) + ((p1 - p2) / (p2 - p3)) ^ 2 / 2 := by
  have hder : HasDerivAt (fun p2 ↦ p2 - (p1 - p2) ^ 2 / (2 * (p2 - p3))) _ p2 :=
    (hasDerivAt_id' _).fun_sub ((((hasDerivAt_id' _).const_sub p1).fun_pow 2).fun_div (((hasDerivAt_id' _).sub_const p3).const_mul 2) hne)
  rw [hder.deriv]
  field_simp
  ring

/-- The derivative of the reciprocal-porosity expression with respect to p3, the reciprocal sticking coefficient of the thickest layer, is −ρ²/2, where ρ = (p1 − p2)/(p2 − p3). -/
theorem deriv_reciprocal_porosity_thickest_layer (p1 p2 p3 : ℝ) (hp1 : 0 < p1) (hp2 : 0 < p2) (hp3 : 0 < p3) (hne : 2 * (p2 - p3) ≠ 0)
    (hne1 : p2 - p3 ≠ 0) :
    deriv (fun p3 ↦ p2 - (p1 - p2) ^ 2 / (2 * (p2 - p3))) p3 = (-((p1 - p2) / (p2 - p3)) ^ 2) / 2 := by
  have hder : HasDerivAt (fun p3 ↦ p2 - (p1 - p2) ^ 2 / (2 * (p2 - p3))) _ p3 :=
    ((hasDerivAt_const _ ((p1 - p2) ^ 2)).fun_div (((hasDerivAt_id' _).const_sub p2).const_mul 2) hne).const_sub p2
  rw [hder.deriv]
  field_simp
  ring

end HydrogenSorptionInAPorousGetter
